import Mathlib

/-!
# Zeeman splitting of a cubic Γ₈ quartet: identities for the secular equation

A magnetic field of strength B and direction cosines lx, my, nz along the fourfold axes splits a cubic Γ₈ quartet of an odd-electron ion. To first order, symmetry gives H = μ_B·B·(lx·Gx+my·Gy+nz·Gz), where Gi = gg·Si+ff·Si³ and S is an effective spin 3/2 with projections M.

For a field along z, p and q are the signed energies of M=3/2 and M=1/2 in units of μ_B·B. The matrix elements of Gx are aa (between M=±3/2 and ±1/2), bb (between 1/2 and −1/2) and cc (between 3/2 and −3/2).

Further, rho = lx²+my², r2 = rho+nz² (1 for direction cosines), and sdir = lx²·my²+my²·nz²+nz²·lx² is the cubic invariant. KK is the coefficient of sdir in the secular equation y⁴−(p²+q²)y²+p²q²+KK·sdir = 0, where y is the energy in units of μ_B·B. The theorems are algebraic steps in deriving and solving this equation.
-/

open Real

namespace ZeemanSplittingOfACubicQuartet

/-- With gg = (27q − p)/12 and ff = (p − 3q)/3, the reduced energy gg·M + ff·M³ for a field along z equals p at M = 3/2. -/
theorem reduced_energy_three_halves_eq_p (p q ff gg : ℝ) (eff : ff = (p - 3 * q) / 3) (egg : gg = (27 * q - p) / 12) :
    3 * gg / 2 + 27 * ff / 8 = p := by
  subst egg eff
  ring

/-- With gg = (27q − p)/12 and ff = (p − 3q)/3, the reduced energy gg·M + ff·M³ for a field along z equals q at M = 1/2. -/
theorem reduced_energy_one_half_eq_q (p q ff gg : ℝ) (eff : ff = (p - 3 * q) / 3) (egg : gg = (27 * q - p) / 12) :
    gg / 2 + ff / 8 = q := by
  subst egg eff
  ring

/-- With gg and ff expressed through p and q, the element (√3/2)·gg + (7√3/8)·ff of Gx between M = ±3/2 and ±1/2 equals aa = √3(p + q)/4. -/
theorem element_three_halves_to_one_half_eq_aa (p q aa ff gg : ℝ) (eaa : aa = √3 * (p + q) / 4) (eff : ff = (p - 3 * q) / 3)
    (egg : gg = (27 * q - p) / 12) :
    √3 * gg / 2 + 7 * √3 * ff / 8 = aa := by
  subst egg eff eaa
  ring

/-- With gg and ff expressed through p and q, the element gg + (5/2)·ff of Gx between M = 1/2 and −1/2 equals bb = (3p − q)/4. -/
theorem element_one_half_to_minus_one_half_eq_bb (p q bb ff gg : ℝ) (ebb : bb = (3 * p - q) / 4) (eff : ff = (p - 3 * q) / 3)
    (egg : gg = (27 * q - p) / 12) :
    gg + 5 * ff / 2 = bb := by
  subst egg eff ebb
  ring

/-- With ff = (p − 3q)/3, the element (3/4)·ff of Gx between M = 3/2 and −3/2 equals cc = (p − 3q)/4. -/
theorem element_three_halves_to_minus_three_halves_eq_cc (p q cc ff : ℝ) (ecc : cc = (p - 3 * q) / 4) (eff : ff = (p - 3 * q) / 3) :
    3 * ff / 4 = cc := by
  subst eff ecc
  ring

/-- The combination 2aa² + bb² + cc², half the sum of the squared elements of Gx, equals p² + q². -/
theorem transverse_square_sum_eq_p_sq_add_q_sq (p q aa bb cc : ℝ) (eaa : aa = √3 * (p + q) / 4) (ebb : bb = (3 * p - q) / 4)
    (ecc : cc = (p - 3 * q) / 4) :
    2 * aa ^ 2 + bb ^ 2 + cc ^ 2 = p ^ 2 + q ^ 2 := by
  subst ecc ebb eaa
  field_simp
  rw [Real.sq_sqrt (by positivity)]
  ring

/-- The elements of Gx satisfy aa² − bb·cc = pq. -/
theorem aa_sq_sub_bb_mul_cc_eq_p_mul_q (p q aa bb cc : ℝ) (eaa : aa = √3 * (p + q) / 4) (ebb : bb = (3 * p - q) / 4)
    (ecc : cc = (p - 3 * q) / 4) :
    aa ^ 2 - bb * cc = p * q := by
  subst ecc ebb eaa
  field_simp
  rw [Real.sq_sqrt (by positivity)]
  ring

/-- The elements of Gx and the reduced energies p and q satisfy bb·p − cc·q = 4aa² − 2pq. -/
theorem bb_p_sub_cc_q_eq_four_aa_sq_sub_two_p_q (p q aa bb cc : ℝ) (eaa : aa = √3 * (p + q) / 4) (ebb : bb = (3 * p - q) / 4)
    (ecc : cc = (p - 3 * q) / 4) :
    bb * p - cc * q = 4 * aa ^ 2 - 2 * p * q := by
  subst ecc ebb eaa
  field_simp
  rw [Real.sq_sqrt (by positivity)]
  ring

/-- The expression bb²·p² + cc²·q² − 2aa²·pq, which multiplies nz²·rho in the expansion of the determinant of H/(μ_B·B), equals 16aa²·bb·cc + 2p²q². -/
theorem determinant_mixed_coefficient_reduction (p q aa bb cc : ℝ) (eaa : aa = √3 * (p + q) / 4) (ebb : bb = (3 * p - q) / 4)
    (ecc : cc = (p - 3 * q) / 4) :
    bb ^ 2 * p ^ 2 + cc ^ 2 * q ^ 2 - 2 * aa ^ 2 * p * q = 16 * aa ^ 2 * bb * cc + 2 * p ^ 2 * q ^ 2 := by
  subst ecc ebb eaa
  field_simp
  rw [Real.sq_sqrt (by positivity)]
  ring

/-- The product 16aa²·bb·cc of elements of Gx equals the anisotropy coefficient KK = (3/16)(p − 3q)(3p − q)(p + q)². -/
theorem anisotropy_coefficient_as_product_of_elements (p q KK aa bb cc : ℝ) (eKK : KK = 3 * (p - 3 * q) * (3 * p - q) * (p + q) ^ 2 / 16)
    (eaa : aa = √3 * (p + q) / 4) (ebb : bb = (3 * p - q) / 4) (ecc : cc = (p - 3 * q) / 4) :
    16 * aa ^ 2 * bb * cc = KK := by
  subst ecc ebb eaa eKK
  field_simp
  rw [Real.sq_sqrt (by positivity)]
  ring

/-- For any vector (lx, my, nz) with squared length r2 and cubic invariant sdir, r2² − 3·sdir is half the sum of the squares of lx² − my², my² − nz² and nz² − lx². -/
theorem r2_sq_sub_three_sdir_as_sum_of_squares (lx my nz rho r2 sdir : ℝ) (erho : rho = lx ^ 2 + my ^ 2) (er2 : r2 = rho + nz ^ 2)
    (esdir : sdir = lx ^ 2 * my ^ 2 + my ^ 2 * nz ^ 2 + nz ^ 2 * lx ^ 2) :
    r2 ^ 2 - 3 * sdir = ((lx ^ 2 - my ^ 2) ^ 2 + (my ^ 2 - nz ^ 2) ^ 2 + (nz ^ 2 - lx ^ 2) ^ 2) / 2 := by
  subst esdir er2 erho
  ring

/-- The factor (p − 3q)(3p − q) of the anisotropy coefficient equals 4(p − q)² − (p + q)². -/
theorem anisotropy_factor_as_difference_of_squares (p q : ℝ) :
    (p - 3 * q) * (3 * p - q) = 4 * (p - q) ^ 2 - (p + q) ^ 2 := by
  ring

end ZeemanSplittingOfACubicQuartet
